import Mathlib

/-!
# Acceptance ratios for cavity-bias and aggregation-volume-bias Monte Carlo moves

Classical particles in a periodic box of volume Vv are sampled with density ρ ∝ zz^N exp(−βU) (activity zz, particle number N, energy U, inverse temperature β). Moves are accepted with probability min(1, A), with acceptance ratio A = (ρ_new/ρ_old)·(reverse proposal density)/(forward proposal density). Bf = exp(−β(U_new − U_old)) refers to the forward move.

Cavity bias: a particle joins Np others, placed uniformly in the cavity (points at least a set distance from them all), whose volume fraction is Pf. Deletions, attempted equally often, pick a random particle.

Aggregation-volume bias: here Np counts cations, and one is picked at random. Before the forward move, a shell around it (volume Vi) holds nI anions; the remaining volume Vo holds nO. With probability pp, a random outside anion is placed uniformly in the shell; otherwise a random inside anion is placed uniformly outside.
-/

open Real

namespace AcceptanceRatiosForCavityBiasAnd

/-- For a cavity-biased insertion, the density ratio zz·Bf times the reverse proposal probability 1/(Np + 1), divided by the forward proposal density 1/(Vv·Pf), equals zz·Vv·Pf·Bf/(Np + 1). -/
theorem cavity_insertion_acceptance_ratio (Vv Bf Np zz Pf : ℝ) (hVv : 0 < Vv) (hBf : 0 < Bf) (hNp : 0 < Np) (hzz : 0 < zz)
    (hPf : 0 < Pf) :
    zz * Bf * (1 / (Np + 1)) / (1 / (Vv * Pf)) = zz * Vv * Pf * Bf / (Np + 1) := by
  field_simp

/-- The acceptance ratio of a cavity-biased insertion times that of the deletion undoing it, taken with Np + 1 particles, Boltzmann factor 1/Bf and the same cavity fraction Pf, equals 1. -/
theorem cavity_insertion_ratio_mul_deletion_ratio_eq_one (Vv Bf Np zz Pf : ℝ) (hVv : 0 < Vv) (hBf : 0 < Bf) (hNp : 0 < Np) (hzz : 0 < zz)
    (hPf : 0 < Pf) :
    zz * Vv * Pf * Bf / (Np + 1) * ((Np + 1) * (1 / Bf) / (zz * Vv * Pf)) = 1 := by
  field_simp

/-- For moving an anion into the shell, Bf times the reverse proposal density (1/Np)(1 − pp)/((nI + 1)·Vo), divided by the forward proposal density (1/Np)·pp/(nO·Vi), equals (1 − pp)·Vi·nO·Bf/(pp·Vo·(nI + 1)). The number of cations Np cancels. -/
theorem out_to_in_acceptance_ratio (Vi Vo Bf Np nI nO pp : ℝ) (hVi : 0 < Vi) (hVo : 0 < Vo) (hBf : 0 < Bf) (hNp : 0 < Np)
    (hnI : 0 < nI) (hnO : 0 < nO) (hpp : 0 < pp) :
    Bf * (1 / Np * (1 - pp) / ((nI + 1) * Vo)) / (1 / Np * pp / (nO * Vi)) = (1 - pp) * Vi * nO * Bf / (pp * Vo * (nI + 1)) := by
  field_simp

/-- The acceptance ratio for moving an anion out of the shell, taken with nI + 1 anions inside, nO − 1 outside and Boltzmann factor 1/Bf, equals pp·Vo·(nI + 1)/((1 − pp)·Vi·nO·Bf). This is the reciprocal of the ratio for the out-to-in move that it undoes. -/
theorem in_to_out_ratio_eq_reciprocal_of_out_to_in_ratio (Vi Vo Bf nI nO pp : ℝ) (hVi : 0 < Vi) (hVo : 0 < Vo) (hBf : 0 < Bf) (hnI : 0 < nI)
    (hnO : 0 < nO) (hpp : 0 < pp) (hne : (1 - pp) * Vi * (nO - 1 + 1) ≠ 0)
    (hne1 : (1 - pp) * Vi * nO * Bf ≠ 0) :
    pp * Vo * (nI + 1) * (1 / Bf) / ((1 - pp) * Vi * (nO - 1 + 1)) = pp * Vo * (nI + 1) / ((1 - pp) * Vi * nO * Bf) := by
  grind

end AcceptanceRatiosForCavityBiasAnd
